import Mathlib

/-!
# Diffusion and reaction of SiF₂ between a wafer and a partly sticking sink

SiF₂ leaves a silicon wafer at X = 0 and diffuses in steady state. It reacts with F atoms of uniform density n (rate constant k) or is lost at a sink at X = Ls. Js is the SiF₂ flux from the wafer, proportional to n, Ds the diffusion coefficient, bs = √(Ds/(k n)) and u = Ls/bs.

Molecules hitting the sink stick with probability q, otherwise return. Their angular density there is proportional to 1 + aw·z, with z the cosine between velocity and X axis. The density's tangent at the sink reaches zero a distance ds behind it. The density is

c(X) = (Js·bs/Ds)·[sinh((Ls − X)/bs) + (ds/bs)·cosh((Ls − X)/bs)] / [cosh(Ls/bs) + (ds/bs)·sinh(Ls/bs)].

P0 is the fraction reacting before a perfect sink (ds = 0); G·ds/Ls is its first-order relative change for small ds.
-/

open Real

namespace DiffusionAndReactionOfSifBetween

/-- With aw = 3q/(2(2 − q)), the flux returning from the sink is 1 − q times the flux arriving there. Both fluxes are written in units of density times mean molecular speed. -/
theorem anisotropy_satisfies_reflection_balance (q aw : ℝ) (hq : 0 < q) (hne : 2 * (2 - q) ≠ 0) (eaw : aw = 3 * q / (2 * (2 - q))) :
    1 / 4 - aw / 6 = (1 - q) * (1 / 4 + aw / 6) := by
  subst eaw
  grind

/-- For aw = 3q/(2(2 − q)), the ratio 3/aw equals 4(1/q − 1/2). This ratio is the length ds in units of Ds/v, where v is the mean molecular speed. -/
theorem extrapolation_length_factor_from_sticking (q aw : ℝ) (hq : 0 < q) (hne : 2 * (2 - q) ≠ 0) (hne1 : aw ≠ 0)
    (eaw : aw = 3 * q / (2 * (2 - q))) :
    3 / aw = 4 * (1 / q - 1 / 2) := by
  subst eaw
  field_simp
  ring

/-- The SiF₂ density c(X) gives the diffusive flux −Ds·c′(0) = Js at the wafer. -/
theorem density_profile_gives_wafer_flux (Ls bs ds Js Ds : ℝ) (hLs : 0 < Ls) (hbs : 0 < bs) (hds : 0 < ds) (hJs : 0 < Js)
    (hDs : 0 < Ds) :
    (-Ds) * deriv (fun X ↦ Js * bs / Ds * (sinh ((Ls - X) / bs) + ds / bs * cosh ((Ls - X) / bs)) / (cosh (Ls / bs) + ds / bs * sinh (Ls / bs))) 0 = Js := by
  have hder : HasDerivAt (fun X ↦ Js * bs / Ds * (sinh ((Ls - X) / bs) + ds / bs * cosh ((Ls - X) / bs)) / (cosh (Ls / bs) + ds / bs * sinh (Ls / bs))) _ 0 :=
    (((((hasDerivAt_id' _).const_sub Ls).div_const bs).sinh.fun_add ((((hasDerivAt_id' _).const_sub Ls).div_const bs).cosh.const_mul (ds / bs))).const_mul (Js * bs / Ds)).div_const (cosh (Ls / bs) + ds / bs * sinh (Ls / bs))
  rw [hder.deriv]
  field_simp
  ring

/-- The SiF₂ density c(X) satisfies the boundary condition c(Ls) + ds·c′(Ls) = 0 at the sink. -/
theorem density_profile_satisfies_sink_condition (Ls bs ds Js Ds : ℝ) (hLs : 0 < Ls) (hbs : 0 < bs) (hds : 0 < ds) (hJs : 0 < Js)
    (hDs : 0 < Ds) :
    Js * bs / Ds * (sinh ((Ls - Ls) / bs) + ds / bs * cosh ((Ls - Ls) / bs)) / (cosh (Ls / bs) + ds / bs * sinh (Ls / bs)) + ds * deriv (fun X ↦ Js * bs / Ds * (sinh ((Ls - X) / bs) + ds / bs * cosh ((Ls - X) / bs)) / (cosh (Ls / bs) + ds / bs * sinh (Ls / bs))) Ls = 0 := by
  have hder : HasDerivAt (fun X ↦ Js * bs / Ds * (sinh ((Ls - X) / bs) + ds / bs * cosh ((Ls - X) / bs)) / (cosh (Ls / bs) + ds / bs * sinh (Ls / bs))) _ Ls :=
    (((((hasDerivAt_id' _).const_sub Ls).div_const bs).sinh.fun_add ((((hasDerivAt_id' _).const_sub Ls).div_const bs).cosh.const_mul (ds / bs))).const_mul (Js * bs / Ds)).div_const (cosh (Ls / bs) + ds / bs * sinh (Ls / bs))
  rw [hder.deriv]
  simp
  ring

/-- For a perfect sink, the reacted fraction 1 − 1/cosh u has the derivative tanh u / cosh u with respect to u. -/
theorem deriv_perfect_sink_reacted_fraction (u : ℝ) (hu : 0 < u) :
    deriv (fun u ↦ 1 - 1 / cosh u) u = tanh u / cosh u := by
  have hder : HasDerivAt (fun u ↦ 1 - 1 / cosh u) _ u :=
    ((hasDerivAt_const _ 1).fun_div (hasDerivAt_id' _).cosh (by positivity)).const_sub 1
  rw [hder.deriv]
  simp only [Real.sinh_eq, Real.cosh_eq, Real.tanh_eq_sinh_div_cosh]
  field_simp
  ring

end DiffusionAndReactionOfSifBetween
